import Mathlib

/-!
# Opposite dispersion of the two bar paths of a two-stage lattice filter

Two lossless single-mode waveguides pass through three couplers with frequency-independent power cross-coupling ratios 0.2, 0.36 and 0.2. In each of the two stages, guide 1 has an extra delay T and lags by π at the optical carrier. Bar path 1 runs from input 1 to output 1, and bar path 2 from input 2 to output 2.

At frequency offset f from the carrier, u = 2πfT and Qu = 17 − 8 cos u. Where the transmission is nonzero, the bar group delays are τ₁ = T(1 + 15/(2Qu)) and τ₂ = T(1 − 15/(2Qu)); these expressions are taken as given. Dispersion means dτ/df, so 2π·d(τ/T)/du is the dispersion in units of T². The symbol dg stands for 120π sin u / Qu², the dispersion of bar path 2 in these units.
-/

open Real

namespace OppositeDispersionOfTheTwoBar

/-- For u > 0, 2π times the u-derivative of the normalised delay τ₁/T = 1 + 15/(2(17 − 8 cos u)) equals −dg = −120π sin u / Qu². This is the dispersion of bar path 1 in units of T². -/
theorem bar_path_one_dispersion (u Qu dg : ℝ) (hu : 0 < u) (hne : Qu ^ 2 ≠ 0) (hne1 : 2 * (17 - 8 * cos u) ≠ 0)
    (eQu : Qu = 17 - 8 * cos u) (edg : dg = 120 * π * sin u / Qu ^ 2) :
    2 * π * deriv (fun u ↦ 1 + 15 / (2 * (17 - 8 * cos u))) u = -dg := by
  subst edg eQu
  have hder : HasDerivAt (fun u ↦ 1 + 15 / (2 * (17 - 8 * cos u))) _ u :=
    ((hasDerivAt_const _ 15).fun_div ((((hasDerivAt_id' _).cos.const_mul 8).const_sub 17).const_mul 2) hne1).const_add 1
  rw [hder.deriv]
  field_simp
  ring

/-- For u > 0, 2π times the u-derivative of the normalised delay τ₂/T = 1 − 15/(2(17 − 8 cos u)) equals dg = 120π sin u / Qu². This is the dispersion of bar path 2 in units of T². -/
theorem bar_path_two_dispersion (u Qu dg : ℝ) (hu : 0 < u) (hne : Qu ^ 2 ≠ 0) (hne1 : 2 * (17 - 8 * cos u) ≠ 0)
    (eQu : Qu = 17 - 8 * cos u) (edg : dg = 120 * π * sin u / Qu ^ 2) :
    2 * π * deriv (fun u ↦ 1 - 15 / (2 * (17 - 8 * cos u))) u = dg := by
  subst edg eQu
  have hder : HasDerivAt (fun u ↦ 1 - 15 / (2 * (17 - 8 * cos u))) _ u :=
    ((hasDerivAt_const _ 15).fun_div ((((hasDerivAt_id' _).cos.const_mul 8).const_sub 17).const_mul 2) hne1).const_sub 1
  rw [hder.deriv]
  field_simp
  ring

end OppositeDispersionOfTheTwoBar
